import Mathlib

/-!
# Temperature response of thermal emission and silicon growth on a lamp-heated wafer

A lamp-heated wafer cools by radiation while silicon grows on it from trichlorosilane. Its temperature T is uniform, and β = 1/(k_B T).

Emission: a photon mode of energy E has Bose occupation n = 1/(exp x − 1), where x = βE.

Surface states: b is β. An adsorbed reactant complex is modelled by two Boltzmann-populated states of energies 0 and p. Only the upper reacts, at a temperature-independent frequency, so at constant coverage the growth rate is proportional to exp(−bp)/(1 + exp(−bp)).

Transport: here p instead denotes the rate constant of a first-order, irreversible surface reaction, q the mass-transfer coefficient, and p/q the Damköhler number. With supply balancing consumption, at fixed precursor pressure in the gas stream, the growth rate is proportional to p/(1 + p/q).

Throughout, log is the natural logarithm.
-/

open Real

namespace TemperatureResponseOfThermalEmissionAnd

/-- For x > 0, the derivative of the Bose occupation n = 1/(exp x − 1) with respect to the reduced photon energy x is −n(1 + n). -/
theorem bose_occupation_derivative (x n : ℝ) (hx : 0 < x) (hne : exp x - 1 ≠ 0) (en : n = 1 / (exp x - 1)) :
    deriv (fun x ↦ 1 / (exp x - 1)) x = (-n) * (1 + n) := by
  subst en
  have hder : HasDerivAt (fun x ↦ 1 / (exp x - 1)) _ x :=
    (hasDerivAt_const _ 1).fun_div ((hasDerivAt_id' _).exp.sub_const 1) hne
  rw [hder.deriv]
  field_simp
  ring

/-- For a complex with states of energies 0 and p > 0, minus the derivative of the logarithm of the upper state's population with respect to b > 0 equals the upper energy p minus the thermal mean energy p·exp(−bp)/(1 + exp(−bp)). -/
theorem two_state_activation_energy_eq_upper_energy_sub_mean_energy (b p : ℝ) (hb : 0 < b) (hp : 0 < p) :
    -deriv (fun b ↦ log (exp ((-b) * p) / (1 + exp ((-b) * p)))) b = p - p * exp ((-b) * p) / (1 + exp ((-b) * p)) := by
  have hder : HasDerivAt (fun b ↦ log (exp ((-b) * p) / (1 + exp ((-b) * p)))) _ b :=
    (((hasDerivAt_id' _).fun_neg.mul_const p).exp.fun_div (((hasDerivAt_id' _).fun_neg.mul_const p).exp.const_add 1) (by positivity)).log (by positivity)
  rw [hder.deriv]
  field_simp
  ring

/-- For a positive rate constant p and a fixed positive mass-transfer coefficient q, the derivative of the logarithm of the growth factor p/(1 + p/q) with respect to log p is 1/(1 + p/q), where p/q is the Damköhler number. -/
theorem growth_log_sensitivity_to_rate_constant (p q : ℝ) (hp : 0 < p) (hq : 0 < q) :
    p * deriv (fun p ↦ log (p / (1 + p / q))) p = 1 / (1 + p / q) := by
  have hder : HasDerivAt (fun p ↦ log (p / (1 + p / q))) _ p :=
    ((hasDerivAt_id' _).fun_div (((hasDerivAt_id' _).div_const q).const_add 1) (by positivity)).log (by positivity)
  rw [hder.deriv]
  field_simp
  ring

end TemperatureResponseOfThermalEmissionAnd
